import Mathlib

/-!
# Conductance and logarithmic sensitivity of a Pirani gauge

A Pirani gauge's heated plate loses heat through supports, radiation and a gas gap. To first order in the temperature difference, the model puts Fourier conduction across the gap in series with temperature jumps at both surfaces. At pressure pp, the two jumps together have conductance per area hh·pp; the bulk gas has kk = κ/d (pressure-independent conductivity κ, gap width d).

The total conductance is G = gs + ga·pp/(pp+pz). Here gs is the pressure-independent conductance of supports and radiation, ga = kk·A (face area A) is the high-pressure gas conductance, and pz = kk/hh is the crossover pressure. Further, x = pp/pz and s = √(1+ga/gs). All variables are positive.

The logarithmic sensitivity is S = d(ln G)/d(ln pp) = x·d(ln(G/gs))/dx. To first order, a reading error δG causes a fractional pressure error δG/(x·dG/dx).
-/

open Real

namespace ConductanceAndLogarithmicSensitivityOfA

/-- The conductances per area hh·pp of the temperature jumps and kk of the bulk gas combine in series to kk·pp/(pp + kk/hh). -/
theorem series_gas_conductance_eq_saturating_form (pp hh kk : ℝ) (hpp : 0 < pp) (hhh : 0 < hh) (hkk : 0 < kk) :
    1 / (1 / (hh * pp) + 1 / kk) = kk * pp / (pp + kk / hh) := by
  field_simp
  ring

/-- The derivative of the total conductance with respect to the pressure pp is ga·pz/(pp + pz)². -/
theorem conductance_slope_in_pressure (pp pz gs ga : ℝ) (hpp : 0 < pp) (hpz : 0 < pz) (hgs : 0 < gs) (hga : 0 < ga) :
    deriv (fun pp ↦ gs + ga * pp / (pp + pz)) pp = ga * pz / (pp + pz) ^ 2 := by
  have hder : HasDerivAt (fun pp ↦ gs + ga * pp / (pp + pz)) _ pp :=
    (((hasDerivAt_id' _).const_mul ga).fun_div ((hasDerivAt_id' _).add_const pz) (by positivity)).const_add gs
  rw [hder.deriv]
  ring

/-- With ga written as (s² − 1)·gs, the total conductance at reduced pressure x equals gs·(1 + s²x)/(1 + x). -/
theorem conductance_over_common_denominator (x s gs : ℝ) (hx : 0 < x) (hs : 0 < s) (hgs : 0 < gs) :
    gs + (s ^ 2 - 1) * gs * x / (1 + x) = gs * (1 + s ^ 2 * x) / (1 + x) := by
  field_simp
  ring

/-- The logarithmic sensitivity, x times the x-derivative of ln((1 + s²x)/(1 + x)), equals s²x/(1 + s²x) − x/(1 + x). -/
theorem log_sensitivity_as_difference (x s : ℝ) (hx : 0 < x) (hs : 0 < s) :
    x * deriv (fun x ↦ log ((1 + s ^ 2 * x) / (1 + x))) x = s ^ 2 * x / (1 + s ^ 2 * x) - x / (1 + x) := by
  have hder : HasDerivAt (fun x ↦ log ((1 + s ^ 2 * x) / (1 + x))) _ x :=
    ((((hasDerivAt_id' _).const_mul (s ^ 2)).const_add 1).fun_div ((hasDerivAt_id' _).const_add 1) (by positivity)).log (by positivity)
  rw [hder.deriv]
  field_simp

/-- The logarithmic sensitivity equals (s² − 1)·x/((1 + x)(1 + s²x)). -/
theorem log_sensitivity_as_single_fraction (x s : ℝ) (hx : 0 < x) (hs : 0 < s) :
    x * deriv (fun x ↦ log ((1 + s ^ 2 * x) / (1 + x))) x = (s ^ 2 - 1) * x / ((1 + x) * (1 + s ^ 2 * x)) := by
  have hder : HasDerivAt (fun x ↦ log ((1 + s ^ 2 * x) / (1 + x))) _ x :=
    ((((hasDerivAt_id' _).const_mul (s ^ 2)).const_add 1).fun_div ((hasDerivAt_id' _).const_add 1) (by positivity)).log (by positivity)
  rw [hder.deriv]
  field_simp
  ring

/-- The logarithmic sensitivity equals s² − 1 divided by (1 + s)² + (1 − s·x)²/x, this denominator being assumed nonzero. -/
theorem log_sensitivity_completed_square (x s : ℝ) (hx : 0 < x) (hs : 0 < s) (hne : (1 + s) ^ 2 + (1 - s * x) ^ 2 / x ≠ 0) :
    x * deriv (fun x ↦ log ((1 + s ^ 2 * x) / (1 + x))) x = (s ^ 2 - 1) / ((1 + s) ^ 2 + (1 - s * x) ^ 2 / x) := by
  have hder : HasDerivAt (fun x ↦ log ((1 + s ^ 2 * x) / (1 + x))) _ x :=
    ((((hasDerivAt_id' _).const_mul (s ^ 2)).const_add 1).fun_div ((hasDerivAt_id' _).const_add 1) (by positivity)).log (by positivity)
  rw [hder.deriv]
  field_simp
  ring

/-- Where x·dG/dx is nonzero, its reciprocal, the first-order fractional pressure error per unit absolute error in conductance, equals (4 + (1 − x)²/x)/ga. -/
theorem pressure_error_per_absolute_reading_error (x gs ga : ℝ) (hx : 0 < x) (hgs : 0 < gs) (hga : 0 < ga)
    (hne : x * deriv (fun x ↦ gs + ga * x / (1 + x)) x ≠ 0) :
    1 / (x * deriv (fun x ↦ gs + ga * x / (1 + x)) x) = (4 + (1 - x) ^ 2 / x) / ga := by
  have hder : HasDerivAt (fun x ↦ gs + ga * x / (1 + x)) _ x :=
    (((hasDerivAt_id' _).const_mul ga).fun_div ((hasDerivAt_id' _).const_add 1) (by positivity)).const_add gs
  rw [hder.deriv]
  field_simp
  ring

end ConductanceAndLogarithmicSensitivityOfA
